import Mathlib

/-!
# Solvent shift of a vertical absorption: steps toward the Ooshika–McRae–Liptay formula

A point dipole mdip (permanent part mu, polarisability al) sits centred in a spherical cavity (radius aa) in a dielectric (relative permittivity x; static es; optical n2, the squared refractive index). Slow polarisation stays frozen during absorption. Potentials, at distance rr and polar angle th, omit 1/(4πε₀). kk = 1/(4πε₀aa³); fx, fes, fn2 are f(x) = (x−1)/(2x+1) at x, es, n2. The reaction-field factors are F0 = 2·kk·fes and Fi = 2·kk·fn2; Phi0, Phii are the corresponding F/(1−al·F). Per Cartesian component, the free energy in frozen reaction field Rs is, up to a constant, G = (mdip−mu)²/(2·al) − Fi·mdip²/2 − mdip·Rs, equalling Gmin at mdip = mstar. Ground and excited states share al and have permanent dipoles (g1, 0) and (e1, e2). Rgr is the ground state's frozen field, along the first axis; gap is the absorption energy minus its vacuum value.
-/

open Real

namespace SolventShiftOfAVerticalAbsorption

/-- At the cavity wall, the inner potential of the dipole and its uniform reaction field equals the outer potential of an effective dipole 3·mdip/(2x+1). -/
theorem potential_continuous_at_cavity_wall (x aa th mdip : ℝ) (hx : 0 < x) (haa : 0 < aa) (hth : 0 < th) (hmdip : 0 < mdip) :
    mdip * cos th / aa ^ 2 - 2 * ((x - 1) / (2 * x + 1)) * mdip / aa ^ 3 * aa * cos th = 3 * mdip / (2 * x + 1) * cos th / aa ^ 2 := by
  field_simp
  ring

/-- At the cavity wall, the radial derivative of the inner potential is x times that of the outer potential, so the normal component of the displacement is continuous. -/
theorem normal_displacement_continuous_at_cavity_wall (x aa th mdip : ℝ) (hx : 0 < x) (haa : 0 < aa) (hth : 0 < th) (hmdip : 0 < mdip) :
    deriv (fun rr ↦ mdip * cos th / rr ^ 2 - 2 * ((x - 1) / (2 * x + 1)) * mdip / aa ^ 3 * rr * cos th) aa = x * deriv (fun rr ↦ 3 * mdip / (2 * x + 1) * cos th / rr ^ 2) aa := by
  have hder1 : HasDerivAt (fun rr ↦ mdip * cos th / rr ^ 2 - 2 * ((x - 1) / (2 * x + 1)) * mdip / aa ^ 3 * rr * cos th) _ aa :=
    ((hasDerivAt_const _ (mdip * cos th)).fun_div ((hasDerivAt_id' _).fun_pow 2) (by positivity)).fun_sub (((hasDerivAt_id' _).const_mul (2 * ((x - 1) / (2 * x + 1)) * mdip / aa ^ 3)).mul_const (cos th))
  have hder2 : HasDerivAt (fun rr ↦ 3 * mdip / (2 * x + 1) * cos th / rr ^ 2) _ aa :=
    (hasDerivAt_const _ (3 * mdip / (2 * x + 1) * cos th)).fun_div ((hasDerivAt_id' _).fun_pow 2) (by positivity)
  rw [hder1.deriv, hder2.deriv]
  field_simp
  ring

/-- The slow reaction-field factor 2·kk·(fes − fn2), the static factor minus the optical one, equals 6·kk·(es − n2)/((2·es + 1)(2·n2 + 1)). -/
theorem slow_reaction_field_factor_closed_form (es n2 kk fes fn2 : ℝ) (hes : 0 < es) (hn2 : 0 < n2) (hkk : 0 < kk)
    (efes : fes = (es - 1) / (2 * es + 1)) (efn2 : fn2 = (n2 - 1) / (2 * n2 + 1)) :
    2 * kk * (fes - fn2) = 6 * kk * (es - n2) / ((2 * es + 1) * (2 * n2 + 1)) := by
  subst efn2 efes
  field_simp
  ring

/-- At fixed frozen field, the derivative of G with respect to the dipole mdip is (1 − al·Fi)(mdip − mstar)/al, where mstar = (mu + al·Rs)/(1 − al·Fi) is the stationary dipole. -/
theorem free_energy_derivative_in_dipole (mdip mu Rs al Fi mstar : ℝ) (hmdip : 0 < mdip) (hal : 0 < al) (hFi : 0 < Fi)
    (hne : 1 - al * Fi ≠ 0) (emstar : mstar = (mu + al * Rs) / (1 - al * Fi)) :
    deriv (fun mdip ↦ (mdip - mu) ^ 2 / (2 * al) - Fi * mdip ^ 2 / 2 - mdip * Rs) mdip = (1 - al * Fi) * (mdip - mstar) / al := by
  subst emstar
  have hder : HasDerivAt (fun mdip ↦ (mdip - mu) ^ 2 / (2 * al) - Fi * mdip ^ 2 / 2 - mdip * Rs) _ mdip :=
    (((((hasDerivAt_id' _).sub_const mu).fun_pow 2).div_const (2 * al)).fun_sub ((((hasDerivAt_id' _).fun_pow 2).const_mul Fi).div_const 2)).fun_sub ((hasDerivAt_id' _).mul_const Rs)
  rw [hder.deriv]
  field_simp
  ring

/-- At the stationary dipole mstar, the free energy G equals −(Fi·mu² + 2·mu·Rs + al·Rs²)/(2(1 − al·Fi)). -/
theorem free_energy_at_stationary_dipole (mu Rs al Fi mstar Gmin : ℝ) (hal : 0 < al) (hFi : 0 < Fi) (hne : 1 - al * Fi ≠ 0)
    (hne1 : 2 * (1 - al * Fi) ≠ 0) (emstar : mstar = (mu + al * Rs) / (1 - al * Fi))
    (eGmin : Gmin = (mstar - mu) ^ 2 / (2 * al) - Fi * mstar ^ 2 / 2 - mstar * Rs) :
    Gmin = (-(Fi * mu ^ 2 + 2 * mu * Rs + al * Rs ^ 2)) / (2 * (1 - al * Fi)) := by
  subst eGmin emstar
  field_simp
  ring

/-- The frozen field Rgr = (F0 − Fi)·g1/(1 − al·F0) is self-consistent: the stationary ground-state dipole in this field, multiplied by the slow factor F0 − Fi, gives Rgr again. -/
theorem ground_state_frozen_field_self_consistent (g1 al Fi F0 Rgr : ℝ) (hal : 0 < al) (hFi : 0 < Fi) (hF0 : 0 < F0)
    (hne : 1 - al * F0 ≠ 0) (hne1 : 1 - al * Fi ≠ 0)
    (eRgr : Rgr = (F0 - Fi) * g1 / (1 - al * F0)) :
    (F0 - Fi) * ((g1 + al * Rgr) / (1 - al * Fi)) = Rgr := by
  subst eRgr
  grind

/-- The excited-state free energy minus the ground-state one, each taken at its stationary dipole in the frozen field Rgr, is the sum of the slow term −(Phi0 − Phii)·g1·(e1 − g1) and the fast term −Phii·(e1² + e2² − g1²)/2. -/
theorem polarisable_shift_eq_slow_plus_fast_term (g1 e1 e2 al Fi F0 Phi0 Phii Rgr gap : ℝ) (hal : 0 < al) (hFi : 0 < Fi) (hF0 : 0 < F0)
    (hne : 1 - al * F0 ≠ 0) (hne1 : 1 - al * Fi ≠ 0) (ePhi0 : Phi0 = F0 / (1 - al * F0))
    (ePhii : Phii = Fi / (1 - al * Fi)) (eRgr : Rgr = (F0 - Fi) * g1 / (1 - al * F0))
    (egap : gap = ((e1 + al * Rgr) / (1 - al * Fi) - e1) ^ 2 / (2 * al) - Fi * ((e1 + al * Rgr) / (1 - al * Fi)) ^ 2 / 2 - (e1 + al * Rgr) / (1 - al * Fi) * Rgr + (((e2 + al * 0) / (1 - al * Fi) - e2) ^ 2 / (2 * al) - Fi * ((e2 + al * 0) / (1 - al * Fi)) ^ 2 / 2 - (e2 + al * 0) / (1 - al * Fi) * 0) - (((g1 + al * Rgr) / (1 - al * Fi) - g1) ^ 2 / (2 * al) - Fi * ((g1 + al * Rgr) / (1 - al * Fi)) ^ 2 / 2 - (g1 + al * Rgr) / (1 - al * Fi) * Rgr)) :
    gap = (-(Phi0 - Phii)) * g1 * (e1 - g1) - Phii * (e1 ^ 2 + e2 ^ 2 - g1 ^ 2) / 2 := by
  subst egap eRgr ePhii ePhi0
  field_simp
  ring

/-- For the polarisability 1/(2·kk), a polarisability volume of half the cubed cavity radius, the factor F/(1 − al·F) with F = 2·kk·fx equals 2·kk·(x − 1)/(x + 2). -/
theorem polarisable_factor_at_half_cubed_radius (x kk fx : ℝ) (hx : 0 < x) (hkk : 0 < kk) (hne : 1 - 1 / (2 * kk) * (2 * kk * fx) ≠ 0)
    (efx : fx = (x - 1) / (2 * x + 1)) :
    2 * kk * fx / (1 - 1 / (2 * kk) * (2 * kk * fx)) = 2 * kk * (x - 1) / (x + 2) := by
  subst efx
  grind

/-- The derivative of the static factor F0/(1 − al·F0) of a polarisable solute with respect to F0 is 1/(1 − al·F0)². -/
theorem polarisable_factor_derivative (al F0 : ℝ) (hal : 0 < al) (hF0 : 0 < F0) (hne : 1 - al * F0 ≠ 0)
    (hne1 : (1 - al * F0) ^ 2 ≠ 0) :
    deriv (fun F0 ↦ F0 / (1 - al * F0)) F0 = 1 / (1 - al * F0) ^ 2 := by
  have hder : HasDerivAt (fun F0 ↦ F0 / (1 - al * F0)) _ F0 :=
    (hasDerivAt_id' _).fun_div (((hasDerivAt_id' _).const_mul al).const_sub 1) hne
  rw [hder.deriv]
  ring

/-- With the whole solvent in equilibrium (F0 in place of Fi and no frozen field), the free energy at the dipole mu/(1 − al·F0) equals −Phi0·mu²/2. -/
theorem equilibrium_solvation_free_energy (mu al F0 Phi0 : ℝ) (hal : 0 < al) (hF0 : 0 < F0) (hne : 1 - al * F0 ≠ 0)
    (ePhi0 : Phi0 = F0 / (1 - al * F0)) :
    ((mu + al * 0) / (1 - al * F0) - mu) ^ 2 / (2 * al) - F0 * ((mu + al * 0) / (1 - al * F0)) ^ 2 / 2 - (mu + al * 0) / (1 - al * F0) * 0 = (-Phi0) * mu ^ 2 / 2 := by
  subst ePhi0
  field_simp
  ring

/-- The vertical shift equals the difference of the equilibrium solvation free energies, −Phi0·(e1² + e2² − g1²)/2, plus the reorganisation energy (Phi0 − Phii)·((e1 − g1)² + e2²)/2. -/
theorem shift_eq_solvation_difference_plus_reorganisation (g1 e1 e2 al Fi F0 Phi0 Phii Rgr gap : ℝ) (hal : 0 < al) (hFi : 0 < Fi) (hF0 : 0 < F0)
    (hne : 1 - al * F0 ≠ 0) (hne1 : 1 - al * Fi ≠ 0) (ePhi0 : Phi0 = F0 / (1 - al * F0))
    (ePhii : Phii = Fi / (1 - al * Fi)) (eRgr : Rgr = (F0 - Fi) * g1 / (1 - al * F0))
    (egap : gap = ((e1 + al * Rgr) / (1 - al * Fi) - e1) ^ 2 / (2 * al) - Fi * ((e1 + al * Rgr) / (1 - al * Fi)) ^ 2 / 2 - (e1 + al * Rgr) / (1 - al * Fi) * Rgr + (((e2 + al * 0) / (1 - al * Fi) - e2) ^ 2 / (2 * al) - Fi * ((e2 + al * 0) / (1 - al * Fi)) ^ 2 / 2 - (e2 + al * 0) / (1 - al * Fi) * 0) - (((g1 + al * Rgr) / (1 - al * Fi) - g1) ^ 2 / (2 * al) - Fi * ((g1 + al * Rgr) / (1 - al * Fi)) ^ 2 / 2 - (g1 + al * Rgr) / (1 - al * Fi) * Rgr)) :
    gap = (-Phi0) * (e1 ^ 2 + e2 ^ 2 - g1 ^ 2) / 2 + (Phi0 - Phii) * ((e1 - g1) ^ 2 + e2 ^ 2) / 2 := by
  subst egap eRgr ePhii ePhi0
  field_simp
  ring

end SolventShiftOfAVerticalAbsorption
